import Mathlib

/-!
# Current and Layer Thickness above the Limiting Current

A symmetric salt solution lies between a cathode at 0 and a reservoir at 1, the unit of length. Cations (charge q, diffusion coefficient Ds) are discharged; anions (charge −q) are at rest. A space charge layer reaches from 0 to s0, and the solution beyond it is neutral.

At distance s from the cathode, cn is the number density of each ion in the neutral zone, and En is the derivative of the electric potential with respect to s. The reservoir value of cn is cc, and th is Boltzmann's constant times temperature. Current density counts positive toward the cathode.

J is the current density divided by its limiting value 2·q·Ds·cc. dl is the Debye length √(ε·th/(2·q²·cc)), with permittivity ε. vb is q/th times the potential rise from 0 to s0; its dependence on s0, J and dl is a premise.
-/

open Real

namespace CurrentAndLayerThicknessAboveThe

/-- If the ion concentration follows the straight line that is zero at s0 and cc at the reservoir, and the field keeps the anions at rest, then diffusion and migration of the cations together give the current density 2·q·Ds·cc/(1 − s0). -/
theorem cation_current_density_in_neutral_zone (s s0 q Ds th cc cn En : ℝ) (hs : 0 < s) (hs0 : 0 < s0) (hq : 0 < q) (hDs : 0 < Ds)
    (hth : 0 < th) (hcc : 0 < cc) (hne : 1 - s0 ≠ 0) (hne1 : cn ≠ 0)
    (ecn : cn = cc * (s - s0) / (1 - s0))
    (eEn : En = th / q * deriv (fun s ↦ cc * (s - s0) / (1 - s0)) s / cn) :
    q * Ds * (deriv (fun s ↦ cc * (s - s0) / (1 - s0)) s + q / th * cn * En) = 2 * q * Ds * cc / (1 - s0) := by
  subst eEn ecn
  have hder : HasDerivAt (fun s ↦ cc * (s - s0) / (1 - s0)) _ s :=
    (((hasDerivAt_id' _).sub_const s0).const_mul cc).div_const (1 - s0)
  rw [hder.deriv]
  grind

/-- If the scaled layer voltage vb is 2·√(2·J)/(3·dl) times s0 to the power 3/2, then the cube of the layer thickness s0 is 9/8 · dl² · vb² / J. -/
theorem layer_thickness_cubed_from_voltage (s0 J dl vb : ℝ) (hs0 : 0 < s0) (hJ : 0 < J) (hdl : 0 < dl)
    (evb : vb = 2 * √(2 * J) / (3 * dl) * (√s0) ^ 3) :
    s0 ^ 3 = 9 / 8 * dl ^ 2 * vb ^ 2 / J := by
  subst evb
  grind

end CurrentAndLayerThicknessAboveThe
